import Mathlib

/-!
# Charge-transfer energy of an ordered AB alloy, per pair and per atom

In an ordered alloy AB of two d-band metals at zero temperature, x electrons move from every A atom to every B atom. Each site has a rigid rectangular band, and no Fermi level reaches a band edge. Energies are measured from neutral atoms on the alloy sites.

Ds is the initial Fermi level of A minus that of B. n1 and n2 are the densities of states per atom of A and B, counting both spins. u1 and u2 are their on-site Coulomb energies: charging costs u1·x²/2 and u2·x²/2. vm is the Madelung energy: the point-charge interaction between sites contributes −vm·x² per AB pair. Ks is the stiffness against charge transfer, standing for (1/n1 + 1/n2)/2 + (u1 + u2)/2 − vm. All these quantities are assumed positive. The energy per pair is E(x) = −Ds·x + Ks·x².
-/

open Real

namespace ChargeTransferEnergyOfAnOrdered

/-- For one AB pair, the gain −Ds·x from the initial Fermi level step, the band-filling and on-site costs of both atoms and the Madelung attraction add up to −Ds·x plus the stiffness times x². -/
theorem pair_energy_terms_collect_into_quadratic (x n1 n2 u1 u2 vm Ds : ℝ) (hx : 0 < x) (hn1 : 0 < n1) (hn2 : 0 < n2) (hu1 : 0 < u1)
    (hu2 : 0 < u2) (hvm : 0 < vm) (hDs : 0 < Ds) :
    (-Ds) * x + x ^ 2 / (2 * n1) + x ^ 2 / (2 * n2) + u1 * x ^ 2 / 2 + u2 * x ^ 2 / 2 - vm * x ^ 2 = (-Ds) * x + ((1 / n1 + 1 / n2) / 2 + (u1 + u2) / 2 - vm) * x ^ 2 := by
  ring

/-- When the Fermi level of A is lowered by (1/n1 + u1 − vm)·x and that of B is raised by (1/n2 + u2 − vm)·x, the remaining step is Ds minus twice the stiffness times x. -/
theorem fermi_level_step_after_transfer (x n1 n2 u1 u2 vm Ds : ℝ) (hx : 0 < x) (hn1 : 0 < n1) (hn2 : 0 < n2) (hu1 : 0 < u1)
    (hu2 : 0 < u2) (hvm : 0 < vm) (hDs : 0 < Ds) :
    Ds - (1 / n1 + u1 - vm) * x - (1 / n2 + u2 - vm) * x = Ds - 2 * ((1 / n1 + 1 / n2) / 2 + (u1 + u2) / 2 - vm) * x := by
  ring

/-- The negative derivative of the energy per pair with respect to the transfer x equals the remaining Fermi level step, Ds − 2·Ks·x. -/
theorem neg_deriv_pair_energy_eq_remaining_step (x Ds Ks : ℝ) (hx : 0 < x) (hDs : 0 < Ds) (hKs : 0 < Ks) :
    -deriv (fun x ↦ (-Ds) * x + Ks * x ^ 2) x = Ds - 2 * Ks * x := by
  have hder : HasDerivAt (fun x ↦ (-Ds) * x + Ks * x ^ 2) _ x :=
    ((hasDerivAt_id' _).const_mul (-Ds)).fun_add (((hasDerivAt_id' _).fun_pow 2).const_mul Ks)
  rw [hder.deriv]
  ring

/-- At the transfer x = Ds/(2·Ks), the derivative with respect to x of the net cost of band filling and charging, Ks·x² per pair, equals the initial step Ds. -/
theorem marginal_cost_eq_initial_step_at_equalising_transfer (Ds Ks : ℝ) (hDs : 0 < Ds) (hKs : 0 < Ks) :
    deriv (fun x ↦ Ks * x ^ 2) (Ds / (2 * Ks)) = Ds := by
  have hder : HasDerivAt (fun x ↦ Ks * x ^ 2) _ (Ds / (2 * Ks)) :=
    ((hasDerivAt_id' _).fun_pow 2).const_mul Ks
  rw [hder.deriv]
  grind

/-- At the transfer x = Ds/(2·Ks), the energy per AB pair is −Ds²/(4·Ks). -/
theorem energy_per_pair_at_equalising_transfer (Ds Ks : ℝ) (hDs : 0 < Ds) (hKs : 0 < Ks) :
    (-Ds) * (Ds / (2 * Ks)) + Ks * (Ds / (2 * Ks)) ^ 2 = (-Ds ^ 2) / (4 * Ks) := by
  field_simp
  ring

/-- At the transfer x = Ds/(2·Ks), the energy per atom, which is half the energy per pair, is −Ds²/(8·Ks). -/
theorem energy_per_atom_at_equalising_transfer (Ds Ks : ℝ) (hDs : 0 < Ds) (hKs : 0 < Ks) :
    ((-Ds) * (Ds / (2 * Ks)) + Ks * (Ds / (2 * Ks)) ^ 2) / 2 = (-Ds ^ 2) / (8 * Ks) := by
  field_simp
  ring

end ChargeTransferEnergyOfAnOrdered
